import Mathlib

/-!
# Charge transfer in a polar perovskite film on a nonpolar substrate

A polar perovskite film of alternating positive and negative planes, such as LaGaO₃, lies on TiO₂-terminated SrTiO₃(001). Electrons can move from the last plane of the film to the last TiO₂ plane of the substrate. The stack is neutral, no external field acts, and the response is linear with one absolute permittivity ep.

The film has thickness t. S is the uncompensated polar charge per area, half the formal charge per area of one positive film plane. q is the magnitude of the transferred electron charge per area. G is the gap from the film's valence band edge to the substrate's conduction band edge, without a potential drop, divided by the elementary charge. Each electron is assigned this same gap as its cost. The energy per area is the field energy t/(2·ep)·(S² + (S − q)²) plus the gap cost q·G.
-/

open Real

namespace ChargeTransferInAPolarPerovskite

/-- The derivative of the energy per area with respect to the transferred charge per area q is G minus the potential drop (S − q)·t/ep across the film. -/
theorem deriv_energy_eq_gap_sub_potential_drop (ep t G q S : ℝ) (hep : 0 < ep) (ht : 0 < t) (hG : 0 < G) (hq : 0 < q) (hS : 0 < S) :
    deriv (fun q ↦ t / (2 * ep) * (S ^ 2 + (S - q) ^ 2) + q * G) q = G - (S - q) * t / ep := by
  have hder : HasDerivAt (fun q ↦ t / (2 * ep) * (S ^ 2 + (S - q) ^ 2) + q * G) _ q :=
    (((((hasDerivAt_id' _).const_sub S).fun_pow 2).const_add (S ^ 2)).const_mul (t / (2 * ep))).fun_add ((hasDerivAt_id' _).mul_const G)
  rw [hder.deriv]
  ring

/-- With ionised surface donors of charge per area S − ep·G/t, the critical thickness for transfer from the valence band, ep·G divided by the polar charge per area left uncompensated by the donors, equals the chosen thickness t. -/
theorem critical_thickness_with_donors_eq_chosen_thickness (ep t G S : ℝ) (hep : 0 < ep) (ht : 0 < t) (hG : 0 < G) (hS : 0 < S)
    (hne : S - (S - ep * G / t) ≠ 0) :
    ep * G / (S - (S - ep * G / t)) = t := by
  field_simp
  ring

end ChargeTransferInAPolarPerovskite
